import Mathlib

/-!
# Dopant contents of a borophosphosilicate glass

A borophosphosilicate glass is taken to be fully oxidised SiO₂–P₂O₅–B₂O₃, electrically neutral, with oxidation states Si +4, P +5, B +3 and O −2. Everything is counted per silicon atom: x is the atomic ratio P/Si and y the atomic ratio B/Si in the glass.

In the mass balance, sa, pa, ba and oa are the atomic masses of Si, P, B and O. In the two logarithmic derivatives, sa, pa and ba are instead the masses of the units SiO₂, PO₅⸝₂ and BO₃⸝₂, so that sa + pa·x + ba·y is the glass mass per silicon atom. There, x and y divided by this mass are the phosphorus and boron contents in atoms per mass of glass, which are the weight fractions divided by the atomic mass of the element.
-/

open Real

namespace DopantContentsOfABorophosphosilicateGlass

/-- The glass mass per silicon atom, with the oxygen count fixed by neutrality, is the sum of the masses of one SiO₂ unit, x PO₅⸝₂ units and y BO₃⸝₂ units. -/
theorem glass_mass_eq_sum_of_oxide_masses (x y sa pa ba oa : ℝ) (hx : 0 < x) (hy : 0 < y) (hsa : 0 < sa) (hpa : 0 < pa)
    (hba : 0 < ba) (hoa : 0 < oa) :
    sa + pa * x + ba * y + oa * (4 + 5 * x + 3 * y) / 2 = sa + 2 * oa + (pa + 5 * oa / 2) * x + (ba + 3 * oa / 2) * y := by
  ring

/-- The logarithmic derivative of the boron content with respect to ln y, at fixed P/Si ratio, is one minus the mass fraction of boron oxide in the glass. -/
theorem log_deriv_boron_content_eq_one_sub_boron_oxide_fraction (x y sa pa ba : ℝ) (hx : 0 < x) (hy : 0 < y) (hsa : 0 < sa) (hpa : 0 < pa) (hba : 0 < ba) :
    y * deriv (fun y ↦ log (y / (sa + pa * x + ba * y))) y = 1 - ba * y / (sa + pa * x + ba * y) := by
  have hder : HasDerivAt (fun y ↦ log (y / (sa + pa * x + ba * y))) _ y :=
    ((hasDerivAt_id' _).fun_div (((hasDerivAt_id' _).const_mul ba).const_add (sa + pa * x)) (by positivity)).log (by positivity)
  rw [hder.deriv]
  field_simp

/-- The logarithmic derivative of the phosphorus content with respect to ln y, at fixed P/Si ratio, is minus the mass fraction of boron oxide in the glass. -/
theorem log_deriv_phosphorus_content_eq_neg_boron_oxide_fraction (x y sa pa ba : ℝ) (hx : 0 < x) (hy : 0 < y) (hsa : 0 < sa) (hpa : 0 < pa) (hba : 0 < ba) :
    y * deriv (fun y ↦ log (x / (sa + pa * x + ba * y))) y = (-ba) * y / (sa + pa * x + ba * y) := by
  have hder : HasDerivAt (fun y ↦ log (x / (sa + pa * x + ba * y))) _ y :=
    ((hasDerivAt_const _ x).fun_div (((hasDerivAt_id' _).const_mul ba).const_add (sa + pa * x)) (by positivity)).log (by positivity)
  rw [hder.deriv]
  field_simp
  ring

end DopantContentsOfABorophosphosilicateGlass
